import Mathlib

/-!
# Disordered surface film below a first-order bulk transition

Just below its first-order transition at T_c, an ordered alloy carries a disordered surface film of thickness l, with free energy a·t·l + A·exp(−2l/ξ) per area. Here t = (T_c − T)/T_c, as1 is the latent heat per volume a, xs the disordered phase's correlation length ξ, and sg the interface tension σ.

In a flat film, the order parameter at distance z from the surface, in units of ξ, is prof = m(eᶻ + gr·e⁻ᶻ), with m = exp(−l/ξ). The surface requires slope/value = cx in these units.

For capillary waves with wavevectors up to Λ, w = k_BT_c/(4πσξ²). The thickness is written l = l₀ + ξu/2, with constant l₀ = (ξ/2)ln(2A/(atξ)) + 2wξ·ln(Λξ∥) and lateral unit of length ξ∥ = √(σξ/(2at)).
-/

open Real

namespace DisorderedSurfaceFilmBelowAFirst

/-- With gr = (1 − cx)/(1 + cx), the slope of the film's order-parameter profile at the surface is cx times its value there. -/
theorem film_profile_satisfies_surface_condition (m cx : ℝ) (hm : 0 < m) (hcx : 0 < cx) :
    deriv (fun z ↦ m * (exp z + (1 - cx) / (1 + cx) * exp (-z))) 0 = cx * (m * (exp 0 + (1 - cx) / (1 + cx) * exp (-0))) := by
  have hder : HasDerivAt (fun z ↦ m * (exp z + (1 - cx) / (1 + cx) * exp (-z))) _ 0 :=
    ((hasDerivAt_id' _).exp.fun_add ((hasDerivAt_id' _).fun_neg.exp.const_mul ((1 - cx) / (1 + cx)))).const_mul m
  rw [hder.deriv]
  field_simp
  ring

/-- For the film profile with gr = (1 − cx)/(1 + cx), half the squared slope minus half the squared order parameter equals 2m²(cx − 1)/(cx + 1) at every z. -/
theorem film_profile_first_integral (m cx z gr prof : ℝ) (hm : 0 < m) (hcx : 0 < cx) (egr : gr = (1 - cx) / (1 + cx))
    (eprof : prof = m * (exp z + gr * exp (-z))) :
    (deriv (fun z ↦ m * (exp z + (1 - cx) / (1 + cx) * exp (-z))) z) ^ 2 / 2 - prof ^ 2 / 2 = 2 * m ^ 2 * (cx - 1) / (cx + 1) := by
  subst eprof egr
  have hder : HasDerivAt (fun z ↦ m * (exp z + (1 - cx) / (1 + cx) * exp (-z))) _ z :=
    ((hasDerivAt_id' _).exp.fun_add ((hasDerivAt_id' _).fun_neg.exp.const_mul ((1 - cx) / (1 + cx)))).const_mul m
  rw [hder.deriv]
  simp only [Real.exp_add, Real.exp_sub, Real.exp_neg]
  field_simp
  ring

/-- With lateral lengths in units of ξ∥, the coefficient ξ∥²·a·t·ξ/2 of the term linear in u equals twice the gradient term's coefficient σξ²/8. -/
theorem rescaled_linear_coefficient_eq_twice_gradient_coefficient (t sg xs as1 : ℝ) (ht : 0 < t) (hsg : 0 < sg) (hxs : 0 < xs) (has1 : 0 < as1) :
    sg * xs / (2 * as1 * t) * as1 * t * xs / 2 = 2 * sg * xs ^ 2 / 8 := by
  field_simp
  ring

/-- With ξ, σ, a, A and Λ all set to 1, the derivative of l₀ with respect to ln(1/t) is 1/2 + w. -/
theorem log_slope_of_thickness_shift (w t : ℝ) (hw : 0 < w) (ht : 0 < t) :
    (-t) * deriv (fun t ↦ log (2 / t) / 2 + 2 * w * log (1 / √(2 * t))) t = 1 / 2 + w := by
  have hder : HasDerivAt (fun t ↦ log (2 / t) / 2 + 2 * w * log (1 / √(2 * t))) _ t :=
    ((((hasDerivAt_const _ 2).fun_div (hasDerivAt_id' _) (by positivity)).log (by positivity)).div_const 2).fun_add ((((hasDerivAt_const _ 1).fun_div (((hasDerivAt_id' _).const_mul 2).sqrt (by positivity)) (by positivity)).log (by positivity)).const_mul (2 * w))
  rw [hder.deriv]
  field_simp
  rw [Real.sq_sqrt (by positivity)]
  ring

end DisorderedSurfaceFilmBelowAFirst
